import Mathlib

/-!
# The phase-space ratio of inverse to direct photoemission

In inverse photoemission an electron (kinetic energy E, mass m, speed v, wavevector k) fills a level of binding energy A, emitting a photon of energy hν = E + A and wavevector q. Direct photoemission is the reverse. For fixed spin and polarisation, the golden rule with equal-sized matrix elements makes the cross sections per solid angle proportional to q²/v (inverse) and k²/v (direct); R is their ratio.

Define x = hν/(mc²), y = E/(mc²), a = A/(mc²) and u = E/A. Relativistically, ħk/(mc) = √(y(y+2)), whose y-derivative is c/v. For a fixed level, R = (y+a)²/(y(y+2)). Divided by its leading term, this is (1+p)²/(1+r/2), where (p, r) is (y/a, y) for y≪a, (a/y, y) for a≪y≪2, and (a/y, 4/y) for y≫2. The formal expansion parameter s multiplies p and r. Nonrelativistically, R = (A/(2mc²))·(1+u)²/u.
-/

open Real

namespace ThePhaseSpaceRatioOfInverse

/-- In the ratio of the inverse phase-space factor x²·c/v to the direct one y(y+2)·c/v, the common factor c/v = d√(y(y+2))/dy cancels, leaving R = x²/(y(y+2)). -/
theorem electron_speed_cancels_in_relativistic_ratio (x y : ℝ) (hx : 0 < x) (hy : 0 < y)
    (hne : y * (y + 2) * deriv (fun y ↦ √(y * (y + 2))) y ≠ 0) :
    x ^ 2 * deriv (fun y ↦ √(y * (y + 2))) y / (y * (y + 2) * deriv (fun y ↦ √(y * (y + 2))) y) = x ^ 2 / (y * (y + 2)) := by
  have hder : HasDerivAt (fun y ↦ √(y * (y + 2))) _ y :=
    ((hasDerivAt_id' _).fun_mul ((hasDerivAt_id' _).add_const 2)).sqrt (by positivity)
  rw [hder.deriv]
  field_simp

/-- The derivative of (1+sp)²/(1+sr/2) with respect to s at s = 0, which is the first-order relative correction to the leading term of R, equals 2p − r/2. -/
theorem first_order_correction_to_leading_ratio (p r : ℝ) (hp : 0 < p) (hr : 0 < r) (hne : 1 + 0 * r / 2 ≠ 0) :
    deriv (fun s ↦ (1 + s * p) ^ 2 / (1 + s * r / 2)) 0 = 2 * p - r / 2 := by
  have hder : HasDerivAt (fun s ↦ (1 + s * p) ^ 2 / (1 + s * r / 2)) _ 0 :=
    ((((hasDerivAt_id' _).mul_const p).const_add 1).fun_pow 2).fun_div ((((hasDerivAt_id' _).mul_const r).div_const 2).const_add 1) (by positivity)
  rw [hder.deriv]
  ring

/-- For a fixed level, the local exponent of the nonrelativistic ratio with respect to the electron energy, u·d ln((1+u)²/u)/du, equals (u − 1)/(u + 1). -/
theorem local_energy_exponent_of_nonrelativistic_ratio (u : ℝ) (hu : 0 < u) :
    u * deriv (fun u ↦ log ((1 + u) ^ 2 / u)) u = (u - 1) / (u + 1) := by
  have hder : HasDerivAt (fun u ↦ log ((1 + u) ^ 2 / u)) _ u :=
    ((((hasDerivAt_id' _).const_add 1).fun_pow 2).fun_div (hasDerivAt_id' _) (by positivity)).log (by positivity)
  rw [hder.deriv]
  field_simp
  ring

/-- At the reduced electron energy y = a/(1 − a), the relativistic ratio R = (y+a)²/(y(y+2)) takes the value a(2 − a), provided the denominators are nonzero. -/
theorem ratio_value_at_energy_a_over_one_minus_a (a : ℝ) (ha : 0 < a) (hne : a / (1 - a) * (a / (1 - a) + 2) ≠ 0) (hne1 : 1 - a ≠ 0) :
    (a / (1 - a) + a) ^ 2 / (a / (1 - a) * (a / (1 - a) + 2)) = a * (2 - a) := by
  grind

end ThePhaseSpaceRatioOfInverse
